import Mathlib

/-!
# Algebraic steps in the one-loop vacuum polarisation of scalar QED

A point-like charged scalar of mass m contributes a loop to the photon self-energy (ħ = c = 1). Positive real numbers k and q stand in for the loop and photon four-momenta. The propagator denominator is P(k) = k² − m², x is the Feynman parameter, and Δ = m² − x(1−x)q². In spacetime dimension dd, the integrals of ℓ²/(ℓ²−Δ)² and 1/(ℓ²−Δ)² over ℓ = k + xq have ratio Δ·dd/(dd−2). The renormalised polarisation contains ln[1 − x(1−x)q²/m²]. Above the pair threshold, b is either particle's speed in the pair's rest frame, so q²/m² = 4/(1−b²).

The loop corrects Coulomb's law by Yukawa terms exp(−Mr)/r of mass M. These are averaged over muonic hydrogen's 2S density kap³(1 − kap·r/2)²exp(−kap·r)/(8π), where kap is the fine-structure constant times the reduced mass. The integrals are taken as given.
-/

open Real

namespace AlgebraicStepsInTheOneLoop

/-- For positive real k, q and m, the photon momentum q times the vertex momentum 2k + q equals the difference of propagator denominators P(k+q) − P(k). -/
theorem vertex_contraction_eq_denominator_difference (k q m : ℝ) (hk : 0 < k) (hq : 0 < q) (hm : 0 < m) :
    q * (2 * k + q) = (k + q) ^ 2 - m ^ 2 - (k ^ 2 - m ^ 2) := by
  ring

/-- For positive real x, k, q and m, the Feynman combination (1−x)P(k) + xP(k+q) equals (k + xq)² − Δ. -/
theorem feynman_denominator_complete_square (x k q m : ℝ) (hx : 0 < x) (hk : 0 < k) (hq : 0 < q) (hm : 0 < m) :
    (1 - x) * (k ^ 2 - m ^ 2) + x * ((k + q) ^ 2 - m ^ 2) = (k + x * q) ^ 2 - (m ^ 2 - x * (1 - x) * q ^ 2) := by
  ring

/-- For dd ≠ 2, the coefficient of the metric tensor in the loop numerator, (4/dd − 2)ℓ² + 2m² − 2(1−x)²q², with ℓ² replaced by Δ·dd/(dd−2), equals −q²[(1−2x)² + (1−2x)]. This expression contains neither the mass nor the dimension. -/
theorem mass_cancels_in_metric_coefficient (x dd q m : ℝ) (hx : 0 < x) (hdd : 0 < dd) (hq : 0 < q) (hm : 0 < m) (hne : dd - 2 ≠ 0) :
    (4 / dd - 2) * dd / (dd - 2) * (m ^ 2 - x * (1 - x) * q ^ 2) + 2 * m ^ 2 - 2 * (1 - x) ^ 2 * q ^ 2 = (-q ^ 2) * ((1 - 2 * x) ^ 2 + (1 - 2 * x)) := by
  field_simp
  ring

/-- With q²/m² = 4/(1−b²), where b > 0 and b² ≠ 1, the argument 1 − x(1−x)q²/m² of the logarithm vanishes at x = (1−b)/2. -/
theorem log_argument_vanishes_at_lower_endpoint (b : ℝ) (hb : 0 < b) (hne : 1 - b ^ 2 ≠ 0) :
    1 - (1 - b) / 2 * (1 - (1 - b) / 2) * 4 / (1 - b ^ 2) = 0 := by
  field_simp
  ring

/-- The three terms that the radial integration gives for the 2S expectation value of exp(−Mr)/r sum to 4·kap³/(8M²) times (1 + y²/2)/(1 + y)⁴, where y = kap/M. -/
theorem yukawa_2s_terms_sum_to_closed_form (kap M : ℝ) (hkap : 0 < kap) (hM : 0 < M) :
    kap ^ 3 / 2 * (1 / (M + kap) ^ 2 - 2 * kap / (M + kap) ^ 3 + 6 * kap ^ 2 / (4 * (M + kap) ^ 4)) = 4 * kap ^ 3 / (8 * M ^ 2) * (1 + (kap / M) ^ 2 / 2) / (1 + kap / M) ^ 4 := by
  field_simp
  ring

end AlgebraicStepsInTheOneLoop
